import Mathlib

/-!
# Coupled response and gap sensitivity of induction in a SAPT(DFT) model dimer

Two identical model molecules, in atomic units, each have one excitation gap Δ with oscillator strength f. A frequency-independent Hartree plus exchange-correlation kernel has matrix element k, here positive. At imaginary frequency iu the uncoupled response is α⁰ = f/(Δ² + u²), and the scalar Dyson equation gives the coupled response α⁰/(1 + kα⁰). Define κ = kf/Δ² and Ω² = Δ²(1 + κ) = Δ² + kf. At fixed f, charge densities, transition-density shapes and separation, the magnitude of the induction energy is proportional to 1/Ω².

In both theorems z is the gap Δ. In the first, u is the magnitude of the imaginary frequency, q is f and w is k. In the second, w is the product kf, held fixed in the derivative with respect to z, so w/z² is κ.
-/

open Real

namespace CoupledResponseAndGapSensitivityOf

/-- For positive u, f, k and Δ, the coupled response α⁰/(1 + kα⁰) with α⁰ = f/(Δ² + u²) equals f/(Ω² + u²), where Ω² = Δ²(1 + kf/Δ²). -/
theorem coupled_response_eq_single_pole_with_shifted_gap (u q w z : ℝ) (hu : 0 < u) (hq : 0 < q) (hw : 0 < w) (hz : 0 < z) :
    q / (z ^ 2 + u ^ 2) / (1 + w * q / (z ^ 2 + u ^ 2)) = q / (z ^ 2 * (1 + w * q / z ^ 2) + u ^ 2) := by
  field_simp
  ring

/-- For positive Δ and fixed positive kf, the factor 1/(Δ² + kf) of the induction energy satisfies Δ · d/dΔ ln[1/(Δ² + kf)] = −2/(1 + κ), where κ = kf/Δ². -/
theorem log_derivative_of_induction_factor_wrt_gap (w z : ℝ) (hw : 0 < w) (hz : 0 < z) :
    z * deriv (fun z ↦ log (1 / (z ^ 2 + w))) z = (-2) / (1 + w / z ^ 2) := by
  have hder : HasDerivAt (fun z ↦ log (1 / (z ^ 2 + w))) _ z :=
    ((hasDerivAt_const _ 1).fun_div (((hasDerivAt_id' _).fun_pow 2).add_const w) (by positivity)).log (by positivity)
  rw [hder.deriv]
  field_simp
  ring

end CoupledResponseAndGapSensitivityOf
